import Mathlib

/-!
# Radiative cooling of a thin wafer

A flat, laterally uniform wafer with constant material properties cools by radiation alone, equally from both faces, between black walls whose own emission is neglected. Its thickness is d, its thermal conductivity ks, and qs is the power per area emitted by each face. For fixed qs, a temperature profile that keeps its shape exceeds the face temperature by qs/(ks·d)·(d²/4 − z²), where z is the distance from the mid-plane.

For the cooling time, the wafer is treated as having a single temperature T, with constant emissivity, so that T falls at a rate proportional to T⁴. It cools from T₀ to T₁, and x = (T₀ − T₁)/T₀ is the fractional temperature drop. The tangent estimate of the cooling time is T₀ − T₁ divided by the initial cooling rate.
-/

open Real

namespace RadiativeCoolingOfAThinWafer

/-- At the mid-plane z = 0, the parabolic profile exceeds the face temperature by qs·d/(4·ks). -/
theorem center_to_face_temperature_difference (d qs ks : ℝ) (hd : 0 < d) (hqs : 0 < qs) (hks : 0 < ks) :
    qs / (ks * d) * (d ^ 2 / 4 - 0 ^ 2) = qs * d / (4 * ks) := by
  field_simp
  ring

/-- The ratio of the cooling time to its tangent estimate, (1/(1 − x)³ − 1)/(3x), equals (1 − x + x²/3)/(1 − x)³. -/
theorem cooling_time_to_tangent_estimate_ratio (x : ℝ) (hx : 0 < x) (hne : (1 - x) ^ 3 ≠ 0) :
    (1 / (1 - x) ^ 3 - 1) / (3 * x) = (1 - x + x ^ 2 / 3) / (1 - x) ^ 3 := by
  grind

end RadiativeCoolingOfAThinWafer
